import Mathlib

/-!
# Coexistence potentials and disproportionation of three line phases

Three solids MX_a, MX_b and MX_c have the fixed compositions xa < xb < xc, in moles of X per mole of M, with xa > 0. The composition steps are d1 = xb − xa and d2 = xc − xb. At fixed temperature and total pressure, their Gibbs energies per mole of M are the constants g1, g2 and g3, in the same order. The solids exchange only X₂ with a gas. The chemical potential of X, per mole of X, is half that of X₂. Its values at coexistence are m21 for MX_b with MX_a, m32 for MX_c with MX_b, and m31 for MX_c with MX_a. When one mole of MX_b disproportionates into MX_a and MX_c without exchanging gas, ys is the amount of MX_a formed in moles, and 1 − ys that of MX_c.
-/

open Real

namespace CoexistencePotentialsAndDisproportionationOfThree

/-- The coexistence potential of MX_c with MX_a, times their composition difference, is the sum of the corresponding products for MX_c with MX_b and for MX_b with MX_a. -/
theorem outer_coexistence_potential_from_successive_pairs (xa d1 d2 g1 g2 g3 xb m21 xc m31 m32 : ℝ) (hxa : 0 < xa) (hd1 : 0 < d1) (hd2 : 0 < d2)
    (hne : xb - xa ≠ 0) (hne1 : xc - xa ≠ 0) (hne2 : xc - xb ≠ 0) (exb : xb = xa + d1)
    (em21 : m21 = (g2 - g1) / (xb - xa)) (exc : xc = xa + d1 + d2)
    (em31 : m31 = (g3 - g1) / (xc - xa)) (em32 : m32 = (g3 - g2) / (xc - xb)) :
    (xc - xa) * m31 = (xc - xb) * m32 + (xb - xa) * m21 := by
  subst em32 em31 exc em21 exb
  field_simp
  ring

/-- The Gibbs energy of disproportionation of MX_b, per mole of M, equals (xc − xb)(xb − xa)/(xc − xa) times the difference m32 − m21 of the two successive coexistence potentials. -/
theorem disproportionation_energy_from_successive_potentials (xa d1 d2 g1 g2 g3 xb m21 xc m32 ys : ℝ) (hxa : 0 < xa) (hd1 : 0 < d1) (hd2 : 0 < d2)
    (hne : xb - xa ≠ 0) (hne1 : xc - xb ≠ 0) (hne2 : xc - xa ≠ 0) (exb : xb = xa + d1)
    (em21 : m21 = (g2 - g1) / (xb - xa)) (exc : xc = xa + d1 + d2)
    (em32 : m32 = (g3 - g2) / (xc - xb)) (eys : ys = (xc - xb) / (xc - xa)) :
    ys * g1 + (1 - ys) * g3 - g2 = (xc - xb) * (xb - xa) / (xc - xa) * (m32 - m21) := by
  subst eys em32 exc em21 exb
  field_simp
  ring

/-- The composition difference between MX_b and MX_a, times the difference m31 − m21 of coexistence potentials, equals the Gibbs energy of disproportionation of MX_b per mole of M. -/
theorem disproportionation_energy_from_outer_potential (xa d1 d2 g1 g2 g3 xb m21 xc m31 ys : ℝ) (hxa : 0 < xa) (hd1 : 0 < d1) (hd2 : 0 < d2)
    (hne : xb - xa ≠ 0) (hne1 : xc - xa ≠ 0) (exb : xb = xa + d1)
    (em21 : m21 = (g2 - g1) / (xb - xa)) (exc : xc = xa + d1 + d2)
    (em31 : m31 = (g3 - g1) / (xc - xa)) (eys : ys = (xc - xb) / (xc - xa)) :
    (xb - xa) * (m31 - m21) = ys * g1 + (1 - ys) * g3 - g2 := by
  subst eys em31 exc em21 exb
  field_simp
  ring

end CoexistencePotentialsAndDisproportionationOfThree
